import Mathlib

/-!
# Ordering rules and the Kerr levels of a transmon

An ordering rule quantises XᵐPⁿ (coordinate X, momentum P) as Σₖ wₖ Pⁿ⁻ᵏXᵐPᵏ, k = 0,…,n. In the first two theorems, n is the power of P. The variances of k under the Weyl, Born–Jordan and symmetric weights are taken as given: n/4, n(n+2)/12 and n²/4. Each rule has a label c = w₀−1/4, with w₀ taken at n = 2; cB and cS are the Born–Jordan and symmetric labels.

The last theorem concerns a transmon's Kerr Hamiltonian E_p·J − (E_C/2)·J², where J = (X²+P²)/(2ħ). It takes as given that J quantises to N = a†a+1/2 and J² to N²+1/4−c. There x is the plasma energy E_p, y the charging energy E_C, z the label c, and n the eigenvalue of the number operator a†a. All variables are treated as positive reals.
-/

open Real

namespace OrderingRulesAndTheKerrLevels

/-- The Born–Jordan variance n(n+2)/12 exceeds the Weyl variance n/4 by cB·n(n−1), where cB = 1/3 − 1/4. -/
theorem born_jordan_variance_excess_over_weyl (n cB : ℝ) (hn : 0 < n) (ecB : cB = 1 / 3 - 1 / 4) :
    n * (n + 2) / 12 - n / 4 = cB * n * (n - 1) := by
  subst ecB
  ring

/-- The symmetric variance n²/4 exceeds the Weyl variance n/4 by cS·n(n−1), where cS = 1/2 − 1/4. -/
theorem symmetric_variance_excess_over_weyl (n cS : ℝ) (hn : 0 < n) (ecS : cS = 1 / 2 - 1 / 4) :
    n ^ 2 / 4 - n / 4 = cS * n * (n - 1) := by
  subst ecS
  ring

/-- The Kerr level E_p(n+1/2) − (E_C/2)((n+1/2)² + 1/4 − c) equals (E_p − E_C)n − (E_C/2)n(n−1) + E_p/2 − E_C/4 + cE_C/2. The ordering label c enters only through the term cE_C/2, which does not depend on n. -/
theorem kerr_level_with_constant_ordering_shift (x y z n : ℝ) (hx : 0 < x) (hy : 0 < y) (hz : 0 < z) (hn : 0 < n) :
    x * (n + 1 / 2) - y / 2 * ((n + 1 / 2) ^ 2 + 1 / 4 - z) = (x - y) * n - y / 2 * n * (n - 1) + x / 2 - y / 4 + z * y / 2 := by
  ring

end OrderingRulesAndTheKerrLevels
